import Mathlib

/-!
# Linear lateral doping for a uniform surface field in a silicon-on-insulator film

A fully depleted silicon film (thickness ts, absolute permittivity es) lies on an uncharged oxide (thickness tox, absolute permittivity eo) above a grounded plate. The coordinate x runs from the source (x = 0, surface potential 0) to the drain (x = Ls, surface potential Vs); y is depth below the top surface, which no flux crosses. The potential is taken quadratic in y in the film and linear in the oxide, so the surface potential ψ obeys ψ″ − ψ/l2 = −qs·N/es. Here qs is the elementary charge, N(x) the depth-independent donor density, and l2 = ts²/2 + (es/eo)·ts·tox the square of the characteristic length lam. The surface field is dψ/dx. Three dopings appear: linear, Nlin = es·Vs·x/(qs·l2·Ls), giving ψ = Vs·x/Ls; uniform, with V0 = qs·N·lam²/es; and (1 + d)·Nlin, with relative dose error d. The theorems take the resulting potentials as given.
-/

open Real

namespace LinearLateralDopingForAUniform

/-- The depth factors that multiply the surface potential, 1 − y²/(2·l2) in the film and es·ts·(ts + tox − y)/(eo·l2) in the oxide, are equal at the interface y = ts. -/
theorem depth_profiles_agree_at_interface (ts tox es eo : ℝ) (hts : 0 < ts) (htox : 0 < tox) (hes : 0 < es) (heo : 0 < eo) :
    1 - ts ^ 2 / (2 * (ts ^ 2 / 2 + es / eo * ts * tox)) = es * ts * (ts + tox - ts) / (eo * (ts ^ 2 / 2 + es / eo * ts * tox)) := by
  field_simp
  ring

/-- For the linear doping, the lateral field in the film, minus the x-derivative of the potential, is −(Vs/Ls)·(1 − y²/(2·l2)), independent of x. -/
theorem lateral_field_in_film_for_linear_doping (x y ts tox es eo Vs Ls l2 : ℝ) (hx : 0 < x) (hy : 0 < y) (hts : 0 < ts) (htox : 0 < tox)
    (hes : 0 < es) (heo : 0 < eo) (hVs : 0 < Vs) (hLs : 0 < Ls)
    (el2 : l2 = ts ^ 2 / 2 + es / eo * ts * tox) :
    -deriv (fun x ↦ Vs * x / Ls * (1 - y ^ 2 / (2 * (ts ^ 2 / 2 + es / eo * ts * tox)))) x = (-Vs) / Ls * (1 - y ^ 2 / (2 * l2)) := by
  subst el2
  have hder : HasDerivAt (fun x ↦ Vs * x / Ls * (1 - y ^ 2 / (2 * (ts ^ 2 / 2 + es / eo * ts * tox)))) _ x :=
    (((hasDerivAt_id' _).const_mul Vs).div_const Ls).mul_const (1 - y ^ 2 / (2 * (ts ^ 2 / 2 + es / eo * ts * tox)))
  rw [hder.deriv]
  ring

/-- For the linear doping, the vertical field in the oxide, minus the y-derivative of the potential, is (es/eo)·(Vs/Ls)·x·ts/l2. -/
theorem vertical_field_in_oxide_for_linear_doping (x y ts tox es eo Vs Ls l2 : ℝ) (hx : 0 < x) (hy : 0 < y) (hts : 0 < ts) (htox : 0 < tox)
    (hes : 0 < es) (heo : 0 < eo) (hVs : 0 < Vs) (hLs : 0 < Ls)
    (el2 : l2 = ts ^ 2 / 2 + es / eo * ts * tox) :
    -deriv (fun y ↦ Vs * x / Ls * (es * ts * (ts + tox - y) / (eo * (ts ^ 2 / 2 + es / eo * ts * tox)))) y = es / eo * Vs / Ls * x * ts / l2 := by
  subst el2
  have hder : HasDerivAt (fun y ↦ Vs * x / Ls * (es * ts * (ts + tox - y) / (eo * (ts ^ 2 / 2 + es / eo * ts * tox)))) _ y :=
    ((((hasDerivAt_id' _).const_sub (ts + tox)).const_mul (es * ts)).div_const (eo * (ts ^ 2 / 2 + es / eo * ts * tox))).const_mul (Vs * x / Ls)
  rw [hder.deriv]
  field_simp

/-- For the linear doping, eo times the vertical field in the oxide equals qs·Nlin·ts, the donor charge per unit area of the film at the same x. -/
theorem oxide_displacement_equals_donor_sheet_charge (x y ts tox es eo Vs Ls qs l2 Nlin : ℝ) (hx : 0 < x) (hy : 0 < y) (hts : 0 < ts)
    (htox : 0 < tox) (hes : 0 < es) (heo : 0 < eo) (hVs : 0 < Vs) (hLs : 0 < Ls)
    (hqs : 0 < qs) (el2 : l2 = ts ^ 2 / 2 + es / eo * ts * tox)
    (eNlin : Nlin = es * Vs * x / (qs * l2 * Ls)) :
    (-eo) * deriv (fun y ↦ Vs * x / Ls * (es * ts * (ts + tox - y) / (eo * (ts ^ 2 / 2 + es / eo * ts * tox)))) y = qs * Nlin * ts := by
  subst eNlin el2
  have hder : HasDerivAt (fun y ↦ Vs * x / Ls * (es * ts * (ts + tox - y) / (eo * (ts ^ 2 / 2 + es / eo * ts * tox)))) _ y :=
    ((((hasDerivAt_id' _).const_sub (ts + tox)).const_mul (es * ts)).div_const (eo * (ts ^ 2 / 2 + es / eo * ts * tox))).const_mul (Vs * x / Ls)
  rw [hder.deriv]
  field_simp

/-- For a uniform doping, the surface fields at the source and at the drain add up to (Vs/lam)·(1 + cosh(Ls/lam))/sinh(Ls/lam). The sum does not depend on V0, which measures the donor density. -/
theorem sum_of_end_fields_for_uniform_doping (Vs Ls lam V0 : ℝ) (hVs : 0 < Vs) (hLs : 0 < Ls) (hlam : 0 < lam) (hV0 : 0 < V0) :
    deriv (fun x ↦ V0 + ((Vs - V0) * sinh (x / lam) - V0 * sinh ((Ls - x) / lam)) / sinh (Ls / lam)) 0 + deriv (fun x ↦ V0 + ((Vs - V0) * sinh (x / lam) - V0 * sinh ((Ls - x) / lam)) / sinh (Ls / lam)) Ls = Vs / lam * (1 + cosh (Ls / lam)) / sinh (Ls / lam) := by
  have hder1 : HasDerivAt (fun x ↦ V0 + ((Vs - V0) * sinh (x / lam) - V0 * sinh ((Ls - x) / lam)) / sinh (Ls / lam)) _ 0 :=
    (((((hasDerivAt_id' _).div_const lam).sinh.const_mul (Vs - V0)).fun_sub ((((hasDerivAt_id' _).const_sub Ls).div_const lam).sinh.const_mul V0)).div_const (sinh (Ls / lam))).const_add V0
  have hder2 : HasDerivAt (fun x ↦ V0 + ((Vs - V0) * sinh (x / lam) - V0 * sinh ((Ls - x) / lam)) / sinh (Ls / lam)) _ Ls :=
    (((((hasDerivAt_id' _).div_const lam).sinh.const_mul (Vs - V0)).fun_sub ((((hasDerivAt_id' _).const_sub Ls).div_const lam).sinh.const_mul V0)).div_const (sinh (Ls / lam))).const_add V0
  rw [hder1.deriv, hder2.deriv]
  simp
  ring

/-- With a relative dose error d, the surface potential (1 + d)·Vs·x/Ls − d·Vs·sinh(x/lam)/sinh(Ls/lam) takes the value Vs at the drain x = Ls. -/
theorem potential_with_dose_error_equals_drain_voltage_at_drain (Vs Ls lam d : ℝ) (hVs : 0 < Vs) (hLs : 0 < Ls) (hlam : 0 < lam) :
    (1 + d) * Vs * Ls / Ls - d * Vs * sinh (Ls / lam) / sinh (Ls / lam) = Vs := by
  field_simp
  ring

/-- With a relative dose error d, the surface field at the drain is (Vs/Ls)·[1 − d·((Ls/lam)·coth(Ls/lam) − 1)]. -/
theorem surface_field_at_drain_with_dose_error (Vs Ls lam d : ℝ) (hVs : 0 < Vs) (hLs : 0 < Ls) (hlam : 0 < lam) :
    deriv (fun x ↦ (1 + d) * Vs * x / Ls - d * Vs * sinh (x / lam) / sinh (Ls / lam)) Ls = Vs / Ls * (1 - d * (Ls / lam / tanh (Ls / lam) - 1)) := by
  have hder : HasDerivAt (fun x ↦ (1 + d) * Vs * x / Ls - d * Vs * sinh (x / lam) / sinh (Ls / lam)) _ Ls :=
    (((hasDerivAt_id' _).const_mul ((1 + d) * Vs)).div_const Ls).fun_sub ((((hasDerivAt_id' _).div_const lam).sinh.const_mul (d * Vs)).div_const (sinh (Ls / lam)))
  rw [hder.deriv]
  simp only [Real.sinh_eq, Real.cosh_eq, Real.tanh_eq_sinh_div_cosh]
  field_simp
  ring

end LinearLateralDopingForAUniform
